import Mathlib

/-!
# Derivative couplings near a conical intersection in a two-coordinate model of NH₃

A two-state model of NH₃ has a conical intersection at xs = ys = 0, where xs and ys are one hydrogen's displacements along its stretched bond and normal to the molecular plane. In a smooth real basis, assumed to have zero derivative coupling, a symmetric matrix A has amplitude (A₁₁ − A₂₂)/2 + iA₁₂. Rotating the basis by half the amplitude's phase diagonalises A; any rotation subtracts its angle's gradient from the coupling. The model amplitudes are ks·xs + i·ls·ys for the Hamiltonian, e(ms + i·bsy·ys) for the dipole and eℓ(cs + i·ds·ys) for the quadrupole, with e the elementary charge and ℓ a fixed length. Here ks, ls, bsy, cs and ds are positive constants, and ms depends only on xs. Angles are written as ½ arctan(Im/Re), valid modulo π/2. All derivatives are with respect to ys.
-/

open Real

namespace DerivativeCouplingsNearAConicalIntersection

/-- At ys = 0 and xs > 0, the ys component of the adiabatic coupling, that is, minus the ys-derivative of the mixing angle θ = ½ arctan(ls·ys/(ks·xs)), equals −ls/(2·ks·xs). -/
theorem adiabatic_coupling_at_planar_geometry (ks ls xs : ℝ) (hks : 0 < ks) (hls : 0 < ls) (hxs : 0 < xs) :
    -deriv (fun ys ↦ arctan (ls * ys / (ks * xs)) / 2) 0 = (-ls) / (2 * ks * xs) := by
  have hder : HasDerivAt (fun ys ↦ arctan (ls * ys / (ks * xs)) / 2) _ 0 :=
    (((hasDerivAt_id' _).const_mul ls).div_const (ks * xs)).arctan.div_const 2
  rw [hder.deriv]
  ring

/-- Let θ be the mixing angle and γ the angle that diagonalises the adiabatic dipole matrix, with xs > 0, ms > 0 and a non-zero denominator in the arctangent for γ. The ys component of the residual coupling, −∂θ/∂ys − ∂γ/∂ys, equals −ms·bsy/(2(ms² + bsy²·ys²)), which does not contain the Hamiltonian parameters ks and ls. -/
theorem residual_coupling_in_dipole_basis (ks ls xs ms bsy ys : ℝ) (hks : 0 < ks) (hls : 0 < ls) (hxs : 0 < xs) (hms : 0 < ms)
    (hbsy : 0 < bsy) (hne : ms * (ks * xs) + bsy * ys * (ls * ys) ≠ 0)
    (hne1 : 2 * (ms ^ 2 + bsy ^ 2 * ys ^ 2) ≠ 0) :
    (-deriv (fun ys ↦ arctan (ls * ys / (ks * xs)) / 2) ys) - deriv (fun ys ↦ arctan (((-ms) * (ls * ys) + bsy * ys * (ks * xs)) / (ms * (ks * xs) + bsy * ys * (ls * ys))) / 2) ys = (-ms) * bsy / (2 * (ms ^ 2 + bsy ^ 2 * ys ^ 2)) := by
  have hder1 : HasDerivAt (fun ys ↦ arctan (ls * ys / (ks * xs)) / 2) _ ys :=
    (((hasDerivAt_id' _).const_mul ls).div_const (ks * xs)).arctan.div_const 2
  have hder2 : HasDerivAt (fun ys ↦ arctan (((-ms) * (ls * ys) + bsy * ys * (ks * xs)) / (ms * (ks * xs) + bsy * ys * (ls * ys))) / 2) _ ys :=
    (((((hasDerivAt_id' _).const_mul ls).const_mul (-ms)).fun_add (((hasDerivAt_id' _).const_mul bsy).mul_const (ks * xs))).fun_div ((((hasDerivAt_id' _).const_mul bsy).fun_mul ((hasDerivAt_id' _).const_mul ls)).const_add (ms * (ks * xs))) hne).arctan.div_const 2
  rw [hder1.deriv, hder2.deriv]
  field_simp
  ring

/-- At ys = 0, the ys component of the coupling in the basis that diagonalises the quadrupole, that is, minus the ys-derivative of ½ arctan(ds·ys/cs), equals the constant −ds/(2·cs). -/
theorem quadrupole_basis_coupling_at_planar_geometry (cs ds : ℝ) (hcs : 0 < cs) (hds : 0 < ds) :
    -deriv (fun ys ↦ arctan (ds * ys / cs) / 2) 0 = (-ds) / (2 * cs) := by
  have hder : HasDerivAt (fun ys ↦ arctan (ds * ys / cs) / 2) _ 0 :=
    (((hasDerivAt_id' _).const_mul ds).div_const cs).arctan.div_const 2
  rw [hder.deriv]
  ring

end DerivativeCouplingsNearAConicalIntersection
